import Mathlib

/-!
# Lateral current spreading beside a stripe contact

A long stripe contact feeds a p-type conducting layer of sheet resistance r on top of a junction. In steady state, current flows sideways out of the stripe through the layer, which extends without limit, and down through the junction, whose n-side is at zero potential. The junction current density is proportional to exp(V/v), where V is the local junction voltage and v = mkT/q, with ideality factor m. Under the stripe the current density is j0. At distance y outside the stripe edge, the potential relative to the stripe is −2v·ln(1 + y/ls), with the spreading length ls = √(2v/(r·j0)).

If the junction law is proportional to exp(V/v) − 1 instead, the spread current at the same stripe voltage is multiplied by √(1 − (1 + u)·exp(−u)), where u is the junction voltage under the stripe divided by v.
-/

open Real

namespace LateralCurrentSpreadingBesideAStripe

/-- For the logarithmic potential profile, the lateral current that Ohm's law gives at the stripe edge, per unit length of stripe, is j0·ls. -/
theorem edge_lateral_current_eq_density_mul_spreading_length (j0 v r ls : ℝ) (hj0 : 0 < j0) (hv : 0 < v) (hr : 0 < r) (els : ls = √(2 * v / (r * j0))) :
    (-deriv (fun y ↦ (-2) * v * log (1 + y / √(2 * v / (r * j0)))) 0) / r = j0 * ls := by
  subst els
  have hder : HasDerivAt (fun y ↦ (-2) * v * log (1 + y / √(2 * v / (r * j0)))) _ 0 :=
    ((((hasDerivAt_id' _).div_const (√(2 * v / (r * j0)))).const_add 1).log (by positivity)).const_mul ((-2) * v)
  rw [hder.deriv]
  grind

/-- The term (1 + u)·exp(−u) in the correction factor for the spread current has the derivative −u·exp(−u) with respect to u, for u > 0. -/
theorem deriv_reverse_term_correction (u : ℝ) (hu : 0 < u) :
    deriv (fun u ↦ (1 + u) * exp (-u)) u = (-u) * exp (-u) := by
  have hder : HasDerivAt (fun u ↦ (1 + u) * exp (-u)) _ u :=
    ((hasDerivAt_id' _).const_add 1).fun_mul (hasDerivAt_id' _).fun_neg.exp
  rw [hder.deriv]
  ring

end LateralCurrentSpreadingBesideAStripe
